import Mathlib

/-!
# Halo pockets in a long transistor: surface potential, current and threshold slope

An n-channel silicon transistor in subthreshold has a thin sheet of extra acceptors, a pocket, at each channel end. Electrons follow Boltzmann statistics; their charge is neglected in the gate equation, which holds separately at each position.

Per unit area, C is the oxide capacitance, K that of the undoped silicon layer below the interface, and −Q the charge of the acceptor sheet. G is the gate voltage minus the flat-band voltage without pockets.

y is the position along the channel in a fixed unit of length, and p the thermal voltage kT/q. a and b set the example profiles a·sin y of the surface potential and b·y² of the electron quasi-Fermi potential.

z is the channel length. s is the length the pockets add to it in the current formula, independent of z. The pockets raise the threshold voltage by (1 + K/C)·p·log(1 + s/z).
-/

open Real

namespace HaloPocketsInALongTransistor

/-- With the surface potential (G − Q/C)/(1 + K/C) in a pocket, the voltages across the silicon layer and the oxide add up to G. -/
theorem surface_potential_solves_gate_equation (Q C K G : ℝ) (hQ : 0 < Q) (hC : 0 < C) (hK : 0 < K) (hG : 0 < G) :
    (G - Q / C) / (1 + K / C) + (K * (G - Q / C) / (1 + K / C) + Q) / C = G := by
  field_simp
  ring

/-- For the surface potential a·sin y and the quasi-Fermi potential b·y², the drift and diffusion terms of the electron current add up to minus the electron density times the gradient of the quasi-Fermi potential. The density is in units of its constant prefactor, and the common factor of charge and mobility is divided out. -/
theorem drift_plus_diffusion_eq_quasi_fermi_gradient_for_example_profiles (y p a b : ℝ) (hy : 0 < y) (hp : 0 < p) (ha : 0 < a) (hb : 0 < b) :
    (-exp ((a * sin y - b * y ^ 2) / p)) * deriv (fun y ↦ a * sin y) y + p * deriv (fun y ↦ exp ((a * sin y - b * y ^ 2) / p)) y = (-exp ((a * sin y - b * y ^ 2) / p)) * deriv (fun y ↦ b * y ^ 2) y := by
  have hder1 : HasDerivAt (fun y ↦ a * sin y) _ y :=
    (hasDerivAt_id' _).sin.const_mul a
  have hder2 : HasDerivAt (fun y ↦ exp ((a * sin y - b * y ^ 2) / p)) _ y :=
    ((((hasDerivAt_id' _).sin.const_mul a).fun_sub (((hasDerivAt_id' _).fun_pow 2).const_mul b)).div_const p).exp
  have hder3 : HasDerivAt (fun y ↦ b * y ^ 2) _ y :=
    ((hasDerivAt_id' _).fun_pow 2).const_mul b
  rw [hder1.deriv, hder2.deriv, hder3.deriv]
  field_simp
  ring

/-- The slope of the threshold shift against the natural logarithm of the channel length, in units of (1 + K/C)·p, is −s/(z + s). -/
theorem threshold_shift_slope_per_log_length (s z : ℝ) (hs : 0 < s) (hz : 0 < z) :
    z * deriv (fun z ↦ log (1 + s / z)) z = (-s) / (z + s) := by
  have hder : HasDerivAt (fun z ↦ log (1 + s / z)) _ z :=
    (((hasDerivAt_const _ s).fun_div (hasDerivAt_id' _) (by positivity)).const_add 1).log (by positivity)
  rw [hder.deriv]
  field_simp
  ring

end HaloPocketsInALongTransistor
